import Mathlib

/-!
# Error variance of an estimated common die pattern: compensation and sampling

A quantity is read rr times at each of the same J positions in each of n dies. Each reading is the sum of an overall level, a die offset, a fixed zero-mean pattern common to all dies, a die–position interaction of variance sI, and reading noise of variance se. Interaction and noise terms have mean zero and are mutually independent.

V is the true pattern variance (sum of squares divided by J − 1). Apart from the mean die offset, a position average has error variance v = (sI + se/rr)/n. On average, the sample variance of the position averages exceeds V by this inflation v.

Subtracting a fixed multiple λ of the estimated pattern from later dies leaves the expected pattern variance R(λ) = (1 − λ)²V + λ²v. The theorems are algebraic identities for these expressions, with all variables positive real numbers.
-/

open Real

namespace ErrorVarianceOfAnEstimatedCommon

/-- With the compensation factor λ = V/(V + v), the expected remaining pattern variance (1 − λ)²V + λ²v equals Vv/(V + v). -/
theorem residual_pattern_variance_after_partial_compensation (v V : ℝ) (hv : 0 < v) (hV : 0 < V) :
    (1 - V / (V + v)) ^ 2 * V + (V / (V + v)) ^ 2 * v = V * v / (V + v) := by
  field_simp
  ring

/-- The inflation (sI + se/rr)/n equals rr·sI + se divided by n·rr, the total number of readings per position. -/
theorem inflation_in_terms_of_readings_per_position (sI se n rr : ℝ) (hsI : 0 < sI) (hse : 0 < se) (hn : 0 < n) (hrr : 0 < rr) :
    (sI + se / rr) / n = (rr * sI + se) / (n * rr) := by
  field_simp

end ErrorVarianceOfAnEstimatedCommon
